import Mathlib

/-!
# Silver trapping at a silicon regrowth front: interface balance and crossover

A planar crystallisation front advances steadily at speed w into amorphous silicon with dilute silver. Silver in the newest crystal layer, of thickness aa, jumps back at rate dd/aa² (dd: interface diffusivity); none jumps the other way. The crystal-to-amorphous concentration ratio κ then obeys w(1−κ) = (dd/aa)κ. With P = w·aa/dd, y = ln(κ/(1−κ)) = ln P; trapping means y > 0.

Speed and diffusivity follow Arrhenius laws with prefactors vp, Dp and activation energies Ea, Eb respectively; kk is Boltzmann's constant, TT the temperature. In the derivative of temperature, u is x = 1/(kk·TT).

In the crossover theorem, aa, u and w instead describe a least-squares line of y against x: aa is the mean of x, u the mean of y, and w is Ea−Eb, minus the slope. The line vanishes at x* = aa+u/w.
-/

open Real

namespace SilverTrappingAtASiliconRegrowth

/-- The ratio κ = P/(1+P), with P = w·aa/dd, satisfies the steady silver balance at the front, w(1−κ) = (dd/aa)κ. -/
theorem partition_ratio_satisfies_interface_balance (w dd aa : ℝ) (hw : 0 < w) (hdd : 0 < dd) (haa : 0 < aa) :
    w * (1 - w * aa / dd / (1 + w * aa / dd)) = dd / aa * (w * aa / dd) / (1 + w * aa / dd) := by
  field_simp
  ring

/-- With Arrhenius laws for the front speed and the interface diffusivity, the derivative of ln P with respect to the temperature TT is (Ea−Eb)/(kk·TT²). -/
theorem deriv_log_peclet_wrt_temperature (aa vp Dp Ea Eb kk TT : ℝ) (haa : 0 < aa) (hvp : 0 < vp) (hDp : 0 < Dp) (hEa : 0 < Ea)
    (hEb : 0 < Eb) (hkk : 0 < kk) (hTT : 0 < TT) :
    deriv (fun TT ↦ log (vp * exp ((-Ea) / (kk * TT)) * aa / (Dp * exp ((-Eb) / (kk * TT))))) TT = (Ea - Eb) / (kk * TT ^ 2) := by
  have hder : HasDerivAt (fun TT ↦ log (vp * exp ((-Ea) / (kk * TT)) * aa / (Dp * exp ((-Eb) / (kk * TT))))) _ TT :=
    (((((hasDerivAt_const _ (-Ea)).fun_div ((hasDerivAt_id' _).const_mul kk) (by positivity)).exp.const_mul vp).mul_const aa).fun_div (((hasDerivAt_const _ (-Eb)).fun_div ((hasDerivAt_id' _).const_mul kk) (by positivity)).exp.const_mul Dp) (by positivity)).log (by positivity)
  rw [hder.deriv]
  field_simp
  ring

/-- The temperature 1/(kk·u), as a function of the inverse thermal energy u, has derivative −kk·TT² at u = 1/(kk·TT). -/
theorem deriv_temperature_wrt_inverse_thermal_energy (kk TT : ℝ) (hkk : 0 < kk) (hTT : 0 < TT) :
    deriv (fun u ↦ 1 / (kk * u)) (1 / (kk * TT)) = (-kk) * TT ^ 2 := by
  have hder : HasDerivAt (fun u ↦ 1 / (kk * u)) _ (1 / (kk * TT)) :=
    (hasDerivAt_const _ 1).fun_div ((hasDerivAt_id' _).const_mul kk) (by positivity)
  rw [hder.deriv]
  field_simp
  ring

/-- For fixed positive means aa of x and u of y, and a positive activation energy difference w, the derivative of the crossover x* = aa+u/w with respect to w is −(x*−aa)/w. -/
theorem deriv_crossover_wrt_activation_energy_difference (u w aa : ℝ) (hu : 0 < u) (hw : 0 < w) (haa : 0 < aa) :
    deriv (fun w ↦ aa + u / w) w = (-(aa + u / w - aa)) / w := by
  have hder : HasDerivAt (fun w ↦ aa + u / w) _ w :=
    ((hasDerivAt_const _ u).fun_div (hasDerivAt_id' _) (by positivity)).const_add aa
  rw [hder.deriv]
  ring

end SilverTrappingAtASiliconRegrowth
